import Mathlib

/-!
# Silicon activity imposed by a gas of SiF₄, H₂ and HF

An ideal gas containing SiF₄, H₂ and HF exchanges silicon with a solid at fixed temperature through SiF₄ + 2 H₂ = Si + 4 HF. When this exchange is balanced, the gas sets the silicon activity af of the solid, referred to pure solid silicon at the same temperature. The premise is the equilibrium expression af = k·(y1·q)·(y2·q)²/(y3·q)⁴. Here q is the total pressure, and y1, y2 and y3 are the mole fractions of SiF₄, H₂ and HF, so that y1·q, y2·q and y3·q are their partial pressures. The constant k is the equilibrium constant of the reaction times the standard pressure. The number f is a common factor applied to the three mole fractions. All these quantities are positive.
-/

open Real

namespace SiliconActivityImposedByAGas

/-- At fixed mole fractions, the derivative of the silicon activity with respect to the total pressure, multiplied by the total pressure and divided by the activity, equals −1. -/
theorem silicon_activity_pressure_exponent (k y1 y2 y3 q af : ℝ) (hk : 0 < k) (hy1 : 0 < y1) (hy2 : 0 < y2) (hy3 : 0 < y3)
    (hq : 0 < q) (eaf : af = k * (y1 * q) * (y2 * q) ^ 2 / (y3 * q) ^ 4) :
    q * deriv (fun q ↦ k * (y1 * q) * (y2 * q) ^ 2 / (y3 * q) ^ 4) q / af = -1 := by
  subst eaf
  have hder : HasDerivAt (fun q ↦ k * (y1 * q) * (y2 * q) ^ 2 / (y3 * q) ^ 4) _ q :=
    ((((hasDerivAt_id' _).const_mul y1).const_mul k).fun_mul (((hasDerivAt_id' _).const_mul y2).fun_pow 2)).fun_div (((hasDerivAt_id' _).const_mul y3).fun_pow 4) (by positivity)
  rw [hder.deriv]
  field_simp
  ring

/-- If the mole fractions of SiF₄, H₂ and HF are all multiplied by f at fixed total pressure, the silicon activity is divided by f. -/
theorem silicon_activity_of_scaled_mole_fractions (k y1 y2 y3 q f af : ℝ) (hk : 0 < k) (hy1 : 0 < y1) (hy2 : 0 < y2) (hy3 : 0 < y3)
    (hq : 0 < q) (hf : 0 < f) (eaf : af = k * (y1 * q) * (y2 * q) ^ 2 / (y3 * q) ^ 4) :
    k * (f * y1 * q) * (f * y2 * q) ^ 2 / (f * y3 * q) ^ 4 = af / f := by
  subst eaf
  field_simp

end SiliconActivityImposedByAGas
